import Mathlib

/-!
# Strong-field detachment from a zero-range s state by circularly polarised light

A circularly polarised field of angular frequency ω detaches an electron from a zero-range s state, in the strong-field approximation and atomic units. The Keldysh–Faisal–Reiss rate for absorbing n photons is 2π times the momentum integral of an energy-conserving delta function, the bound-state factor (q²/2 + Ip)²|φ(q)|² and a squared Bessel function Jₙ²(x).

JJ is the binding energy Ip, kk is κ = √(2Ip), and φ(q) = √κ/[π(q² + κ²)] is the bound state in momentum space. AA is the vector potential's amplitude A₀, UU the ponderomotive energy Up = A₀²/2, and en the electron's kinetic energy E = p²/2. qq is a momentum magnitude: the argument q of φ in the first theorem, the electron's momentum p elsewhere. Energy conservation gives nω = E + Up + Ip. In the polarisation plane x = pA₀/ω, and Debye's asymptotic form of Jₙ uses τ² = 1 − x²/n².
-/

open Real

namespace StrongFieldDetachmentFromAZero

/-- For the zero-range s state, the factor (q²/2 + κ²/2)² φ(q)² equals κ/(4π²) at every momentum q > 0. -/
theorem zero_range_bound_state_factor_is_constant (kk qq : ℝ) (hkk : 0 < kk) (hqq : 0 < qq) :
    (qq ^ 2 / 2 + kk ^ 2 / 2) ^ 2 * (√kk / (π * (qq ^ 2 + kk ^ 2))) ^ 2 = kk / (4 * π ^ 2) := by
  field_simp
  rw [Real.sq_sqrt (by positivity)]
  ring

/-- The rate's prefactor 2π, the bound-state factor κ/(4π²) and the factor 2πp from the delta function and the azimuthal integral multiply to κp. -/
theorem channel_rate_prefactor_eq_kappa_mul_momentum (kk qq : ℝ) (hkk : 0 < kk) (hqq : 0 < qq) :
    2 * π * kk / (4 * π ^ 2) * 2 * π * qq = kk * qq := by
  field_simp
  ring

/-- In the polarisation plane, Debye's parameter τ², written as 1 − 4E·Up/(E + Up + Ip)², equals [(E − Up)² + 2Ip(E + Up) + Ip²]/(E + Up + Ip)². -/
theorem debye_tau_squared_in_terms_of_energies (UU JJ en : ℝ) (hUU : 0 < UU) (hJJ : 0 < JJ) (hen : 0 < en) :
    1 - 4 * en * UU / (en + UU + JJ) ^ 2 = ((en - UU) ^ 2 + 2 * JJ * (en + UU) + JJ ^ 2) / (en + UU + JJ) ^ 2 := by
  field_simp
  ring

end StrongFieldDetachmentFromAZero
